import Mathlib

/-!
# Cross-section of a semiconductor shell around an insulating filler

A macaroni channel is a cylindrical semiconductor shell whose interior is filled by an insulating core, the filler. The outer radius of the shell is a, and its thickness, measured radially, is x, so the filler has radius a − x. The permittivity of the shell is b and that of the filler is d. The cross-sectional area of the shell divided by π is a² − (a − x)², and that of the filler divided by π is (a − x)². The thickness x is varied at fixed outer radius a.
-/

open Real

namespace CrossSectionOfASemiconductorShell

/-- The derivative of the shell's cross-sectional area divided by π with respect to the shell thickness, at fixed outer radius, is twice the filler radius. -/
theorem deriv_shell_area_div_pi_eq_two_mul_filler_radius (a x : ℝ) (ha : 0 < a) (hx : 0 < x) :
    deriv (fun x ↦ a ^ 2 - (a - x) ^ 2) x = 2 * (a - x) := by
  have hder : HasDerivAt (fun x ↦ a ^ 2 - (a - x) ^ 2) _ x :=
    (((hasDerivAt_id' _).const_sub a).fun_pow 2).const_sub (a ^ 2)
  rw [hder.deriv]
  ring

/-- The sum of the shell and filler cross-sectional areas, each weighted by its permittivity and divided by π, equals d a² + (b − d) x (2a − x). -/
theorem permittivity_weighted_area_div_pi_eq_in_shell_thickness (a b d x : ℝ) (ha : 0 < a) (hb : 0 < b) (hd : 0 < d) (hx : 0 < x) :
    b * (a ^ 2 - (a - x) ^ 2) + d * (a - x) ^ 2 = d * a ^ 2 + (b - d) * x * (2 * a - x) := by
  ring

end CrossSectionOfASemiconductorShell
